import Mathlib

/-!
# Permutation cycles of ideal bosons: checks on a three-level system

Identical noninteracting bosons are in equilibrium at fixed particle number N and inverse temperature β. Their partition function is the average of the weights of all N! permutations, each cycle of length k contributing a factor z_k, the one-particle partition function at inverse temperature kβ. A permutation's probability is proportional to its weight.

The theorems are algebraic checks for up to four bosons in three one-particle levels: a ground level of zero energy and two levels with positive Boltzmann factors x and y, each of the form exp(−βε) for level energy ε. The symbols z1, z2, z3, z4 stand for z_k = 1 + xᵏ + yᵏ with k = 1, 2, 3, 4. The symbols Q1, Q2, Q3, Q4 are the partition functions of one to four bosons, written as sums of Boltzmann factors over occupation numbers. The partition function of zero bosons is 1.
-/

open Real

namespace PermutationCyclesOfIdealBosonsChecks

/-- For two bosons in the three levels, the average of the weights z1² of the identity and z2 of the exchange equals the partition function Q2. -/
theorem two_boson_cycle_sum_eq_partition_function (x y Q1 Q2 z1 z2 : ℝ) (hx : 0 < x) (hy : 0 < y) (eQ1 : Q1 = 1 + x + y)
    (eQ2 : Q2 = Q1 + x ^ 2 + x * y + y ^ 2) (ez1 : z1 = 1 + x + y)
    (ez2 : z2 = 1 + x ^ 2 + y ^ 2) :
    (z1 ^ 2 + z2) / 2 = Q2 := by
  subst ez2 ez1 eQ2 eQ1
  ring

/-- For four bosons in the three levels, the recursion over cycle lengths holds: Q4 is one quarter of the sum, over k from 1 to 4, of z_k times the partition function of the remaining 4 − k bosons. -/
theorem four_boson_partition_function_recursion (x y Q1 Q2 Q3 Q4 z1 z2 z3 z4 : ℝ) (hx : 0 < x) (hy : 0 < y) (eQ1 : Q1 = 1 + x + y)
    (eQ2 : Q2 = Q1 + x ^ 2 + x * y + y ^ 2)
    (eQ3 : Q3 = Q2 + x ^ 3 + x ^ 2 * y + x * y ^ 2 + y ^ 3)
    (eQ4 : Q4 = Q3 + x ^ 4 + x ^ 3 * y + x ^ 2 * y ^ 2 + x * y ^ 3 + y ^ 4)
    (ez1 : z1 = 1 + x + y) (ez2 : z2 = 1 + x ^ 2 + y ^ 2) (ez3 : z3 = 1 + x ^ 3 + y ^ 3)
    (ez4 : z4 = 1 + x ^ 4 + y ^ 4) :
    (z1 * Q3 + z2 * Q2 + z3 * Q1 + z4) / 4 = Q4 := by
  subst ez4 ez3 ez2 ez1 eQ4 eQ3 eQ2 eQ1
  ring

/-- For four bosons in the three levels, the weight of the permutations that put a given particle in a cycle of length two, divided by the weight of all 24 permutations, equals z2·Q2/(4·Q4). -/
theorem two_cycle_probability_of_four_bosons (x y Q1 Q2 Q3 Q4 z1 z2 z3 z4 : ℝ) (hx : 0 < x) (hy : 0 < y) (eQ1 : Q1 = 1 + x + y)
    (eQ2 : Q2 = Q1 + x ^ 2 + x * y + y ^ 2)
    (eQ3 : Q3 = Q2 + x ^ 3 + x ^ 2 * y + x * y ^ 2 + y ^ 3)
    (eQ4 : Q4 = Q3 + x ^ 4 + x ^ 3 * y + x ^ 2 * y ^ 2 + x * y ^ 3 + y ^ 4)
    (ez1 : z1 = 1 + x + y) (ez2 : z2 = 1 + x ^ 2 + y ^ 2) (ez3 : z3 = 1 + x ^ 3 + y ^ 3)
    (ez4 : z4 = 1 + x ^ 4 + y ^ 4) :
    (3 * z2 * z1 ^ 2 + 3 * z2 ^ 2) / (z1 ^ 4 + 6 * z1 ^ 2 * z2 + 3 * z2 ^ 2 + 8 * z1 * z3 + 6 * z4) = z2 * Q2 / (4 * Q4) := by
  subst ez4 ez3 ez2 ez1 eQ4 eQ3 eQ2 eQ1
  field_simp
  ring

/-- For three bosons in the three levels, the average weight of the identity, the three pair exchanges and the two three-cycles equals the partition function Q3. -/
theorem three_boson_cycle_sum_eq_partition_function (x y Q1 Q2 Q3 z1 z2 z3 : ℝ) (hx : 0 < x) (hy : 0 < y) (eQ1 : Q1 = 1 + x + y)
    (eQ2 : Q2 = Q1 + x ^ 2 + x * y + y ^ 2)
    (eQ3 : Q3 = Q2 + x ^ 3 + x ^ 2 * y + x * y ^ 2 + y ^ 3) (ez1 : z1 = 1 + x + y)
    (ez2 : z2 = 1 + x ^ 2 + y ^ 2) (ez3 : z3 = 1 + x ^ 3 + y ^ 3) :
    (z1 ^ 3 + 3 * z1 * z2 + 2 * z3) / 6 = Q3 := by
  subst ez3 ez2 ez1 eQ3 eQ2 eQ1
  ring

/-- For three bosons in the three levels, the weight of the permutations that leave a given particle alone, divided by the weight of all six permutations, equals z1·Q2/(3·Q3). -/
theorem one_cycle_probability_of_three_bosons (x y Q1 Q2 Q3 z1 z2 z3 : ℝ) (hx : 0 < x) (hy : 0 < y) (eQ1 : Q1 = 1 + x + y)
    (eQ2 : Q2 = Q1 + x ^ 2 + x * y + y ^ 2)
    (eQ3 : Q3 = Q2 + x ^ 3 + x ^ 2 * y + x * y ^ 2 + y ^ 3) (ez1 : z1 = 1 + x + y)
    (ez2 : z2 = 1 + x ^ 2 + y ^ 2) (ez3 : z3 = 1 + x ^ 3 + y ^ 3) :
    (z1 ^ 3 + z1 * z2) / (z1 ^ 3 + 3 * z1 * z2 + 2 * z3) = z1 * Q2 / (3 * Q3) := by
  subst ez3 ez2 ez1 eQ3 eQ2 eQ1
  field_simp
  ring

/-- For four bosons in the three levels, the sum over states of the ground-level occupation times the Boltzmann factor equals Q3 + Q2 + Q1 + 1, the sum of the partition functions of three, two, one and zero bosons. -/
theorem four_boson_ground_occupation_weighted_sum (x y Q1 Q2 Q3 : ℝ) (hx : 0 < x) (hy : 0 < y) (eQ1 : Q1 = 1 + x + y)
    (eQ2 : Q2 = Q1 + x ^ 2 + x * y + y ^ 2)
    (eQ3 : Q3 = Q2 + x ^ 3 + x ^ 2 * y + x * y ^ 2 + y ^ 3) :
    4 + 3 * (x + y) + 2 * (x ^ 2 + x * y + y ^ 2) + (x ^ 3 + x ^ 2 * y + x * y ^ 2 + y ^ 3) = Q3 + Q2 + Q1 + 1 := by
  subst eQ3 eQ2 eQ1
  ring

/-- For the three levels, the log-concavity difference Q2² − Q1·Q3 equals x² + y² + x²y² + xy(1 + x + y), a sum of positive terms. -/
theorem log_concavity_difference_at_two_bosons (x y Q1 Q2 Q3 : ℝ) (hx : 0 < x) (hy : 0 < y) (eQ1 : Q1 = 1 + x + y)
    (eQ2 : Q2 = Q1 + x ^ 2 + x * y + y ^ 2)
    (eQ3 : Q3 = Q2 + x ^ 3 + x ^ 2 * y + x * y ^ 2 + y ^ 3) :
    Q2 ^ 2 - Q1 * Q3 = x ^ 2 + y ^ 2 + x ^ 2 * y ^ 2 + x * y * (1 + x + y) := by
  subst eQ3 eQ2 eQ1
  ring

end PermutationCyclesOfIdealBosonsChecks
